import Mathlib

/-!
# Coulomb correction to Brownian coagulation of like-charged spheres

Two like-charged spheres diffuse in a gas by overdamped Brownian motion, interact by the unscreened Coulomb force without polarisation, and merge at first contact; the suspension is dilute and stationary. r is their centre distance, Rs the sum of radii, Ds the sum of diffusion coefficients, kT the thermal energy, and b > 0 the contact energy over kT; u(r) = b·Rs/r is the reduced energy. Given in closed form are: gs, the steady pair distribution; fs, the collision kernel divided by its neutral value 4π·Ds·Rs; Ir and Iinf, the integrals of exp(u(s))/s² over s from Rs to r and to infinity; ps, the probability of eventual capture from separation r. Flows are divided by both number densities. For identical spheres, q is each one's charge, fr its friction coefficient, ep the gas's absolute permittivity, K0sym the neutral kernel, and bsym the value of b.
-/

open Real

namespace CoulombCorrectionToBrownianCoagulationOf

/-- For the steady pair distribution, the diffusive part 4πr²·Ds·d(gs)/dr of the inward flow through a sphere of radius r equals 4π·Ds·Rs·b·exp(b(1 − Rs/r))/(exp(b) − 1). -/
theorem inward_diffusive_flow (Ds b r Rs : ℝ) (hDs : 0 < Ds) (hb : 0 < b) (hr : 0 < r) (hRs : 0 < Rs)
    (hne : exp b - 1 ≠ 0) :
    4 * π * r ^ 2 * Ds * deriv (fun r ↦ (exp (b * (1 - Rs / r)) - 1) / (exp b - 1)) r = 4 * π * Ds * Rs * b * exp (b * (1 - Rs / r)) / (exp b - 1) := by
  have hder : HasDerivAt (fun r ↦ (exp (b * (1 - Rs / r)) - 1) / (exp b - 1)) _ r :=
    (((((hasDerivAt_const _ Rs).fun_div (hasDerivAt_id' _) (by positivity)).const_sub 1).const_mul b).exp.sub_const 1).div_const (exp b - 1)
  rw [hder.deriv]
  field_simp
  ring

/-- For the steady pair distribution, the drift part 4πr²·Ds·gs·du/dr of the inward flow through a sphere of radius r equals −4π·Ds·Rs·b·(exp(b(1 − Rs/r)) − 1)/(exp(b) − 1). -/
theorem inward_drift_flow (Ds b r Rs gs : ℝ) (hDs : 0 < Ds) (hb : 0 < b) (hr : 0 < r) (hRs : 0 < Rs)
    (hne : exp b - 1 ≠ 0) (egs : gs = (exp (b * (1 - Rs / r)) - 1) / (exp b - 1)) :
    4 * π * r ^ 2 * Ds * gs * deriv (fun r ↦ b * Rs / r) r = (-4) * π * Ds * Rs * b * (exp (b * (1 - Rs / r)) - 1) / (exp b - 1) := by
  subst egs
  have hder : HasDerivAt (fun r ↦ b * Rs / r) _ r :=
    (hasDerivAt_const _ (b * Rs)).fun_div (hasDerivAt_id' _) (by positivity)
  rw [hder.deriv]
  field_simp
  ring

/-- For the steady pair distribution, the inward flow by diffusion and drift together is the same through a sphere of any radius r. It equals the neutral kernel 4π·Ds·Rs times the Coulomb factor fs = b/(exp(b) − 1). -/
theorem total_inward_flow_eq_neutral_kernel_mul_coulomb_factor (Ds b r Rs fs gs : ℝ) (hDs : 0 < Ds) (hb : 0 < b) (hr : 0 < r) (hRs : 0 < Rs)
    (hne : exp b - 1 ≠ 0) (efs : fs = b / (exp b - 1))
    (egs : gs = (exp (b * (1 - Rs / r)) - 1) / (exp b - 1)) :
    4 * π * r ^ 2 * Ds * (deriv (fun r ↦ (exp (b * (1 - Rs / r)) - 1) / (exp b - 1)) r + gs * deriv (fun r ↦ b * Rs / r) r) = 4 * π * Ds * Rs * fs := by
  subst egs efs
  have hder1 : HasDerivAt (fun r ↦ (exp (b * (1 - Rs / r)) - 1) / (exp b - 1)) _ r :=
    (((((hasDerivAt_const _ Rs).fun_div (hasDerivAt_id' _) (by positivity)).const_sub 1).const_mul b).exp.sub_const 1).div_const (exp b - 1)
  have hder2 : HasDerivAt (fun r ↦ b * Rs / r) _ r :=
    (hasDerivAt_const _ (b * Rs)).fun_div (hasDerivAt_id' _) (by positivity)
  rw [hder1.deriv, hder2.deriv]
  field_simp
  ring

/-- For like charges, the strong-repulsion form b·exp(−b) falls short of the Coulomb factor fs by the fraction exp(−b) of fs. -/
theorem strong_repulsion_form_relative_shortfall (b fs : ℝ) (hb : 0 < b) (hne : exp b - 1 ≠ 0) (hne1 : fs ≠ 0)
    (efs : fs = b / (exp b - 1)) :
    (fs - b * exp (-b)) / fs = exp (-b) := by
  subst efs
  simp only [Real.exp_add, Real.exp_sub, Real.exp_neg]
  field_simp
  ring

/-- With the closed forms of Ir and Iinf for the Coulomb potential, 1 − Ir/Iinf equals the expression ps = (exp(b·Rs/r) − 1)/(exp(b) − 1) for the capture probability. -/
theorem one_sub_integral_ratio_eq_capture_probability (b r Rs Iinf Ir ps : ℝ) (hb : 0 < b) (hr : 0 < r) (hRs : 0 < Rs) (hne : exp b - 1 ≠ 0)
    (hne1 : Iinf ≠ 0) (eIinf : Iinf = (exp b - 1) / (b * Rs))
    (eIr : Ir = (exp b - exp (b * Rs / r)) / (b * Rs))
    (eps : ps = (exp (b * Rs / r) - 1) / (exp b - 1)) :
    1 - Ir / Iinf = ps := by
  subst eps eIr eIinf
  field_simp
  ring

/-- For two identical charged spheres at any separation r, the area 4πr² times their outward relative drift speed, which is 2/fr times the Coulomb force, equals K0sym·bsym. -/
theorem area_mul_drift_speed_eq_neutral_kernel_mul_reduced_contact_energy (r Rs q ep kT fr K0sym bsym : ℝ) (hr : 0 < r) (hRs : 0 < Rs) (hq : 0 < q) (hep : 0 < ep)
    (hkT : 0 < kT) (hfr : 0 < fr) (eK0sym : K0sym = 4 * π * (2 * kT / fr) * Rs)
    (ebsym : bsym = q ^ 2 / (4 * π * ep * Rs * kT)) :
    (-4) * π * r ^ 2 * (2 / fr) * deriv (fun r ↦ q ^ 2 / (4 * π * ep * r)) r = K0sym * bsym := by
  subst ebsym eK0sym
  have hder : HasDerivAt (fun r ↦ q ^ 2 / (4 * π * ep * r)) _ r :=
    (hasDerivAt_const _ (q ^ 2)).fun_div ((hasDerivAt_id' _).const_mul (4 * π * ep)) (by positivity)
  rw [hder.deriv]
  field_simp
  ring

end CoulombCorrectionToBrownianCoagulationOf
